import Mathlib

/-!
# Self-dilution of an ion cloud drifting in a dielectric

Ions of charge qs and mobility mob drift without diffusion through a dielectric of permittivity ep, obeying continuity and Gauss's law. Both ks and Ksy denote qs·mob/ep. The theorems take the resulting formulas as given: after time t, the number density at an ion with initial density na (or nb) is 1/(1/na + ks·t). Plane electrodes, Ls apart, have voltage Vs (left minus right).

Under steady injection with current density Js, Ez is the field at the injecting electrode and Est the field at distance x from it.

Without injection, a uniform, initially centred slab of Ns ions per unit area has initial width ws. Until it touches an electrode, its width is wsy, its centroid lies Xsy from the left electrode, and El and Er are the fields at its left and right edges. kT is Boltzmann's constant times temperature.
-/

open Real

namespace SelfDilutionOfAnIonCloud

/-- The density at a drifting ion, 1/(1/na + ks·t), equals na/(1 + t/τ), where τ = 1/(ks·na) is the initial relaxation time. -/
theorem density_in_terms_of_relaxation_time (t ks na : ℝ) (ht : 0 < t) (hks : 0 < ks) (hna : 0 < na) :
    1 / (1 / na + ks * t) = na / (1 + t * ks * na) := by
  field_simp

/-- At time 7τ, with τ = 1/(ks·na), the density at a drifting ion is one eighth of its initial value. -/
theorem density_is_one_eighth_after_seven_relaxation_times (ks na : ℝ) (hks : 0 < ks) (hna : 0 < na) :
    1 / (1 / na + ks * (7 / (ks * na))) = na / 8 := by
  field_simp
  ring

/-- The density at a drifting ion, divided by the ceiling 1/(ks·t), equals t/(t + τ), where τ = 1/(ks·na). -/
theorem density_as_fraction_of_ceiling (t ks na : ℝ) (ht : 0 < t) (hks : 0 < ks) (hna : 0 < na) :
    ks * t / (1 / na + ks * t) = t / (t + 1 / (ks * na)) := by
  field_simp
  ring

/-- For two ions with initial densities na and nb, the ratio of the first density to the second at time t, minus one, equals (1/nb − 1/na)/(1/na + ks·t). -/
theorem relative_density_contrast_between_two_ions (t ks na nb : ℝ) (ht : 0 < t) (hks : 0 < ks) (hna : 0 < na) (hnb : 0 < nb) :
    (1 / nb + ks * t) / (1 / na + ks * t) - 1 = (1 / nb - 1 / na) / (1 / na + ks * t) := by
  field_simp
  ring

/-- The steady field Est = √(Ez² + 2·Js·x/(ep·mob)) satisfies Gauss's law: its derivative with respect to x is qs/ep times the ion density Js/(qs·mob·Est). -/
theorem steady_injection_field_satisfies_gauss_law (x qs mob ep Ez Js Est : ℝ) (hx : 0 < x) (hqs : 0 < qs) (hmob : 0 < mob) (hep : 0 < ep)
    (hEz : 0 < Ez) (hJs : 0 < Js) (eEst : Est = √(Ez ^ 2 + 2 * Js * x / (ep * mob))) :
    deriv (fun x ↦ √(Ez ^ 2 + 2 * Js * x / (ep * mob))) x = qs * (Js / (qs * mob * Est)) / ep := by
  subst eEst
  have hder : HasDerivAt (fun x ↦ √(Ez ^ 2 + 2 * Js * x / (ep * mob))) _ x :=
    ((((hasDerivAt_id' _).const_mul (2 * Js)).div_const (ep * mob)).const_add (Ez ^ 2)).sqrt (by positivity)
  rw [hder.deriv]
  field_simp

/-- The density ceiling ep/(qs·mob·t), evaluated at the Mott–Gurney transit time t = 4·Ls²/(3·mob·Vs), equals 3·ep·Vs/(4·qs·Ls²). -/
theorem density_ceiling_at_mott_gurney_transit_time (qs mob ep Vs Ls : ℝ) (hqs : 0 < qs) (hmob : 0 < mob) (hep : 0 < ep) (hVs : 0 < Vs)
    (hLs : 0 < Ls) :
    1 / (qs * mob / ep * 4 * Ls ^ 2 / (3 * mob * Vs)) = 3 * ep * Vs / (4 * qs * Ls ^ 2) := by
  field_simp

/-- For a slab of width wsy = ws + Ksy·Ns·t, the volume per ion wsy/Ns equals its initial value ws/Ns plus qs·mob·t/ep. -/
theorem slab_volume_per_ion_grows_linearly (t qs mob ep Ns ws Ksy wsy : ℝ) (ht : 0 < t) (hqs : 0 < qs) (hmob : 0 < mob)
    (hep : 0 < ep) (hNs : 0 < Ns) (hws : 0 < ws) (eKsy : Ksy = qs * mob / ep)
    (ewsy : wsy = ws + Ksy * Ns * t) :
    wsy / Ns = ws / Ns + qs * mob * t / ep := by
  subst ewsy eKsy
  field_simp

/-- With the given centroid and width of the slab as functions of time, the field at its left edge, defined as that edge's velocity divided by the mobility, equals Vs/Ls − (qs·Ns/ep)·(1 − Xsy/Ls). -/
theorem field_at_left_edge_of_slab (t qs mob ep Vs Ls Ns ws El Ksy Xsy : ℝ) (ht : 0 < t) (hqs : 0 < qs) (hmob : 0 < mob)
    (hep : 0 < ep) (hVs : 0 < Vs) (hLs : 0 < Ls) (hNs : 0 < Ns) (hws : 0 < ws)
    (eEl : El = deriv (fun t ↦ Ls / 2 + ep * Vs / (qs * Ns) * (exp (qs * mob / ep * Ns * t / Ls) - 1) - (ws + qs * mob / ep * Ns * t) / 2) t / mob)
    (eKsy : Ksy = qs * mob / ep)
    (eXsy : Xsy = Ls / 2 + ep * Vs / (qs * Ns) * (exp (Ksy * Ns * t / Ls) - 1)) :
    El = Vs / Ls - qs * Ns / ep * (1 - Xsy / Ls) := by
  subst eXsy eKsy eEl
  have hder : HasDerivAt (fun t ↦ Ls / 2 + ep * Vs / (qs * Ns) * (exp (qs * mob / ep * Ns * t / Ls) - 1) - (ws + qs * mob / ep * Ns * t) / 2) _ t :=
    ((((((hasDerivAt_id' _).const_mul (qs * mob / ep * Ns)).div_const Ls).exp.sub_const 1).const_mul (ep * Vs / (qs * Ns))).const_add (Ls / 2)).fun_sub ((((hasDerivAt_id' _).const_mul (qs * mob / ep * Ns)).const_add ws).div_const 2)
  rw [hder.deriv]
  field_simp
  ring

/-- The centroid Xsy = Ls/2 + (ep·Vs/(qs·Ns))·(exp(Ksy·Ns·t/Ls) − 1) has time derivative mob·Vs/Ls + (Ksy·Ns/Ls)·(Xsy − Ls/2). This is the drift velocity in the applied field plus a term proportional to the displacement from the middle of the gap. -/
theorem slab_centroid_satisfies_equation_of_motion (t qs mob ep Vs Ls Ns Ksy Xsy : ℝ) (ht : 0 < t) (hqs : 0 < qs) (hmob : 0 < mob)
    (hep : 0 < ep) (hVs : 0 < Vs) (hLs : 0 < Ls) (hNs : 0 < Ns) (eKsy : Ksy = qs * mob / ep)
    (eXsy : Xsy = Ls / 2 + ep * Vs / (qs * Ns) * (exp (Ksy * Ns * t / Ls) - 1)) :
    deriv (fun t ↦ Ls / 2 + ep * Vs / (qs * Ns) * (exp (qs * mob / ep * Ns * t / Ls) - 1)) t = mob * Vs / Ls + Ksy * Ns / Ls * (Xsy - Ls / 2) := by
  subst eXsy eKsy
  have hder : HasDerivAt (fun t ↦ Ls / 2 + ep * Vs / (qs * Ns) * (exp (qs * mob / ep * Ns * t / Ls) - 1)) _ t :=
    (((((hasDerivAt_id' _).const_mul (qs * mob / ep * Ns)).div_const Ls).exp.sub_const 1).const_mul (ep * Vs / (qs * Ns))).const_add (Ls / 2)
  rw [hder.deriv]
  field_simp
  ring

/-- For a uniform slab of width wsy = ws + Ksy·Ns·t, the variance of position, wsy²/12, has time derivative Ksy·Ns·wsy/6. -/
theorem slab_variance_growth_rate_from_drift (t qs mob ep Ns ws Ksy wsy : ℝ) (ht : 0 < t) (hqs : 0 < qs) (hmob : 0 < mob)
    (hep : 0 < ep) (hNs : 0 < Ns) (hws : 0 < ws) (eKsy : Ksy = qs * mob / ep)
    (ewsy : wsy = ws + Ksy * Ns * t) :
    deriv (fun t ↦ (ws + qs * mob / ep * Ns * t) ^ 2 / 12) t = Ksy * Ns * wsy / 6 := by
  subst ewsy eKsy
  have hder : HasDerivAt (fun t ↦ (ws + qs * mob / ep * Ns * t) ^ 2 / 12) _ t :=
    ((((hasDerivAt_id' _).const_mul (qs * mob / ep * Ns)).const_add ws).fun_pow 2).div_const 12
  rw [hder.deriv]
  ring

/-- For a slab of width ws, take the growth rate of the variance to be 2D from diffusion, with the Einstein relation D = mob·kT/qs, and Ksy·Ns·ws/6 from drift. The ratio of the first to the second is 12·ep·kT/(qs²·Ns·ws), which does not contain the mobility. -/
theorem diffusion_to_drift_ratio_is_independent_of_mobility (qs mob ep Ns ws kT Ksy : ℝ) (hqs : 0 < qs) (hmob : 0 < mob) (hep : 0 < ep)
    (hNs : 0 < Ns) (hws : 0 < ws) (hkT : 0 < kT) (eKsy : Ksy = qs * mob / ep) :
    2 * (mob * kT / qs) / (Ksy * Ns * ws / 6) = 12 * ep * kT / (qs ^ 2 * Ns * ws) := by
  subst eKsy
  field_simp
  ring

/-- With the given centroid and width of the slab, and the field at each edge defined as that edge's velocity divided by the mobility, the right-edge field exceeds the left-edge field by qs·Ns/ep, independent of time and voltage. -/
theorem field_difference_across_slab_is_constant (t qs mob ep Vs Ls Ns ws El Er : ℝ) (ht : 0 < t) (hqs : 0 < qs) (hmob : 0 < mob)
    (hep : 0 < ep) (hVs : 0 < Vs) (hLs : 0 < Ls) (hNs : 0 < Ns) (hws : 0 < ws)
    (eEl : El = deriv (fun t ↦ Ls / 2 + ep * Vs / (qs * Ns) * (exp (qs * mob / ep * Ns * t / Ls) - 1) - (ws + qs * mob / ep * Ns * t) / 2) t / mob)
    (eEr : Er = deriv (fun t ↦ Ls / 2 + ep * Vs / (qs * Ns) * (exp (qs * mob / ep * Ns * t / Ls) - 1) + (ws + qs * mob / ep * Ns * t) / 2) t / mob) :
    Er - El = qs * Ns / ep := by
  subst eEr eEl
  have hder1 : HasDerivAt (fun t ↦ Ls / 2 + ep * Vs / (qs * Ns) * (exp (qs * mob / ep * Ns * t / Ls) - 1) + (ws + qs * mob / ep * Ns * t) / 2) _ t :=
    ((((((hasDerivAt_id' _).const_mul (qs * mob / ep * Ns)).div_const Ls).exp.sub_const 1).const_mul (ep * Vs / (qs * Ns))).const_add (Ls / 2)).fun_add ((((hasDerivAt_id' _).const_mul (qs * mob / ep * Ns)).const_add ws).div_const 2)
  have hder2 : HasDerivAt (fun t ↦ Ls / 2 + ep * Vs / (qs * Ns) * (exp (qs * mob / ep * Ns * t / Ls) - 1) - (ws + qs * mob / ep * Ns * t) / 2) _ t :=
    ((((((hasDerivAt_id' _).const_mul (qs * mob / ep * Ns)).div_const Ls).exp.sub_const 1).const_mul (ep * Vs / (qs * Ns))).const_add (Ls / 2)).fun_sub ((((hasDerivAt_id' _).const_mul (qs * mob / ep * Ns)).const_add ws).div_const 2)
  rw [hder1.deriv, hder2.deriv]
  field_simp
  ring

end SelfDilutionOfAnIonCloud
